import Mathlib

/-!
# Relaxation of the liner–silicon admittance between two vias

Two parallel, perfectly conducting through-silicon vias with lossless oxide liners carry opposite currents in uniform, ohmic, unbounded silicon. The field is two-dimensional and electroquasistatic; each liner's outer surface is an equipotential. The two liners have the combined series capacitance c1. They lie in series with the silicon, a capacitance c2 parallel to a conductance g2.

At angular frequency w the pair has conductance Gsym and capacitance Csym. The relaxation time is tsym = (c1+c2)/g2, the high-frequency capacitance is chi = c1·c2/(c1+c2), the relaxing capacitance is cdel = c1²/(c1+c2), and the divider ratio is ksym = c1/(c1+c2).

At time tm after the voltage across the uncharged pair steps from zero to vv, usym is the voltage across the silicon and Qsym the charge on the first via. The expressions for Gsym, Csym, usym and Qsym enter as hypotheses.
-/

open Real

namespace RelaxationOfTheLinerSiliconAdmittance

/-- With the given conductance and capacitance of the pair, the loss tangent Gsym/(w·Csym) equals cdel/(c1/x + chi·x), where x = w·tsym. -/
theorem loss_tangent_in_relaxation_form (c1 c2 g2 w Csym Gsym cdel chi tsym : ℝ) (hc1 : 0 < c1) (hc2 : 0 < c2) (hg2 : 0 < g2)
    (hw : 0 < w)
    (eCsym : Csym = c1 * (g2 ^ 2 + w ^ 2 * c2 * (c1 + c2)) / (g2 ^ 2 + w ^ 2 * (c1 + c2) ^ 2))
    (eGsym : Gsym = w ^ 2 * c1 ^ 2 * g2 / (g2 ^ 2 + w ^ 2 * (c1 + c2) ^ 2))
    (ecdel : cdel = c1 ^ 2 / (c1 + c2)) (echi : chi = c1 * c2 / (c1 + c2))
    (etsym : tsym = (c1 + c2) / g2) :
    Gsym / (w * Csym) = cdel / (c1 / (w * tsym) + chi * w * tsym) := by
  subst etsym echi ecdel eGsym eCsym
  field_simp

/-- After the step, the silicon voltage usym = ksym·vv·exp(−tm/tsym) satisfies (c1 + c2)·d(usym)/d(tm) = −g2·usym. -/
theorem silicon_voltage_satisfies_relaxation_equation (c1 c2 g2 tm vv ksym tsym usym : ℝ) (hc1 : 0 < c1) (hc2 : 0 < c2) (hg2 : 0 < g2)
    (htm : 0 < tm) (hvv : 0 < vv) (eksym : ksym = c1 / (c1 + c2))
    (etsym : tsym = (c1 + c2) / g2) (eusym : usym = ksym * vv * exp ((-tm) / tsym)) :
    (c1 + c2) * deriv (fun tm ↦ c1 / (c1 + c2) * vv * exp ((-tm) / ((c1 + c2) / g2))) tm = (-g2) * usym := by
  subst eusym etsym eksym
  have hder : HasDerivAt (fun tm ↦ c1 / (c1 + c2) * vv * exp ((-tm) / ((c1 + c2) / g2))) _ tm :=
    ((hasDerivAt_id' _).fun_neg.div_const ((c1 + c2) / g2)).exp.const_mul (c1 / (c1 + c2) * vv)
  rw [hder.deriv]
  field_simp

/-- The charge on the first via, Qsym = c1·(vv − usym), is the sum of a constant part chi·vv and a growing part cdel·vv·(1 − exp(−tm/tsym)). -/
theorem via_charge_after_voltage_step (c1 c2 g2 tm vv ksym tsym usym Qsym cdel chi : ℝ) (hc1 : 0 < c1) (hc2 : 0 < c2)
    (hg2 : 0 < g2) (htm : 0 < tm) (hvv : 0 < vv) (eksym : ksym = c1 / (c1 + c2))
    (etsym : tsym = (c1 + c2) / g2) (eusym : usym = ksym * vv * exp ((-tm) / tsym))
    (eQsym : Qsym = c1 * (vv - usym)) (ecdel : cdel = c1 ^ 2 / (c1 + c2))
    (echi : chi = c1 * c2 / (c1 + c2)) :
    Qsym = vv * (chi + cdel * (1 - exp ((-tm) / tsym))) := by
  subst echi ecdel eQsym eusym etsym eksym
  field_simp
  ring

/-- The free charge at the oxide–silicon interface of the first via, given by c2·usym − Qsym, equals −c1·vv·(1 − exp(−tm/tsym)). -/
theorem interface_charge_after_voltage_step (c1 c2 g2 tm vv ksym tsym usym Qsym : ℝ) (hc1 : 0 < c1) (hc2 : 0 < c2) (hg2 : 0 < g2)
    (htm : 0 < tm) (hvv : 0 < vv) (eksym : ksym = c1 / (c1 + c2))
    (etsym : tsym = (c1 + c2) / g2) (eusym : usym = ksym * vv * exp ((-tm) / tsym))
    (eQsym : Qsym = c1 * (vv - usym)) :
    c2 * usym - Qsym = (-c1) * vv * (1 - exp ((-tm) / tsym)) := by
  subst eQsym eusym etsym eksym
  field_simp
  ring

end RelaxationOfTheLinerSiliconAdmittance
